import Mathlib

/-!
# Transverse and longitudinal absorption in a collisionless electron gas

A collisionless electron gas at zero temperature (density n, mass m, charge −e, Fermi velocity v_F) responds to a field of frequency ω and wave number q ≪ k_F at fixed s = ω/(qv_F). Its longitudinal and transverse conductivities are σ_L,T = (ine²/mω)F_L,T. F_T is an integral over μ with integrand proportional to (1 − μ²)/(s − μ + i0), where μ is the cosine of the angle between the electron and field wave vectors.

In the first theorem, w is s and p is μ. In the second, u is s, and BL and BT are the dimensionless absorptive parts −Im F_L and −Im F_T, that is, (mω/ne²)Re σ_L and (mω/ne²)Re σ_T. Their expressions, which hold physically for 0 < s < 1, are taken as hypotheses.
-/

open Real

namespace TransverseAndLongitudinalAbsorptionInA

/-- The transverse angular factor 1 − μ² equals (1 − s²) + (s − μ)(s + μ), with s written as w and μ as p. -/
theorem transverse_weight_decomposition (w p : ℝ) (hw : 0 < w) :
    1 - p ^ 2 = 1 - w ^ 2 + (w - p) * (w + p) := by
  ring

/-- For u = ω/(qv_F) > 0, given the absorptive parts BL = 3πu³/2 and BT = 3πu(1 − u²)/4, the ratio of the transverse to the longitudinal one is (1 − u²)/(2u²). -/
theorem transverse_to_longitudinal_absorption_ratio (u BL BT : ℝ) (hu : 0 < u) (eBL : BL = 3 * π * u ^ 3 / 2)
    (eBT : BT = 3 * π * u * (1 - u ^ 2) / 4) :
    BT / BL = (1 - u ^ 2) / (2 * u ^ 2) := by
  subst eBT eBL
  field_simp
  ring

end TransverseAndLongitudinalAbsorptionInA
